import Mathlib

/-!
# Thermophoretic drift of a small sphere with finite thermal conductivity

A heavy sphere of radius r, much smaller than the mean free path, drifts through a dilute monatomic gas carrying heat at uniform pressure. A fraction s of molecules is reflected diffusely, the rest specularly. Energy fluxes and forces, linear in velocity and heat flux, are taken as given.

The gas has molecular mass a, number density n, temperature T and pressure n·t, with t = k_B·T. jj is k_B times the equilibrium number flux onto the surface, kk the sphere's thermal conductivity, and tau the local surface temperature minus T. bs = 2·s·jj·r/kk, and B stands for bs/(1+bs).

In the energy balance, q and V are outward normal components of heat flux and sphere velocity; X is arriving minus departing energy flux for fully diffuse re-emission at T. In the force balance, q is the heat flux magnitude and Vb the sphere's velocity along the heat flux.
-/

open Real

namespace ThermophoreticDriftOfASmallSphere

/-- With X = n·t·V/4 − q/2 and positive q and V, the surface temperature shift tau = X/(2·jj) · bs/(1+bs) makes the net energy flux received from the gas, s·(X − 2·jj·tau), equal to the flux conducted into the sphere, kk·tau/r. -/
theorem surface_temperature_shift_satisfies_energy_balance (t n r q V s jj kk X bs tau : ℝ) (ht : 0 < t) (hn : 0 < n) (hr : 0 < r) (hq : 0 < q)
    (hV : 0 < V) (hs : 0 < s) (hjj : 0 < jj) (hkk : 0 < kk) (eX : X = n * t * V / 4 - q / 2)
    (ebs : bs = 2 * s * jj * r / kk) (etau : tau = X / (2 * jj) * bs / (1 + bs)) :
    s * (X - 2 * jj * tau) = kk * tau / r := by
  subst etau ebs eX
  field_simp
  ring

/-- At the drift velocity Vb = q/(5·n·t) · (1 + 5πsB/32)/(1 + πs/8 + πsB/64), the force on a sphere of uniform surface temperature (thermal push minus drag) and the additional recoil from its uneven surface temperature add up to zero. -/
theorem total_force_vanishes_at_drift_velocity (a t n r q s B Vb : ℝ) (ha : 0 < a) (ht : 0 < t) (hn : 0 < n) (hr : 0 < r) (hq : 0 < q)
    (hs : 0 < s) (hB : 0 < B)
    (eVb : Vb = q / (5 * n * t) * (1 + 5 * π * s * B / 32) / (1 + π * s / 8 + π * s * B / 64)) :
    r ^ 2 * √(2 * π * a / t) * (8 / 15 * q - 8 / 3 * (1 + π * s / 8) * n * t * Vb) + π * s * B * (r ^ 2 * √(2 * π * a / t)) * (q / 12 - n * t * Vb / 24) = 0 := by
  subst eVb
  field_simp
  ring

end ThermophoreticDriftOfASmallSphere
